import Mathlib

/-!
# Stress density of the hydrogenic 1s state with a gauge term

An electron of mass m is in the 1s state ψ = exp(−r/a)/√(πa³) around a fixed nucleus, with potential energy −K/(a·r). Here r is the distance from the nucleus, a the Bohr radius of the state, K = ħ²/m, and n = ψ² the probability density. The stress, with tension positive, is −K ∂ᵢψ ∂ⱼψ + (K/4) ∂ᵢ∂ⱼn plus the gauge term b·K (∂ᵢ∂ⱼn − δᵢⱼ∇²n), where b is a dimensionless constant. Its radial component Trr and its tangential component Tt (for each direction perpendicular to the radius) are taken as given in closed form.
-/

open Real

namespace StressDensityOfTheHydrogenicS

/-- For every b, the radial component of the stress divergence equals K·n/(a·r²), which balances the attractive Coulomb force density −K·n/(a·r²). -/
theorem radial_stress_divergence_balances_coulomb_force (b r a K n Trr Tt : ℝ) (hr : 0 < r) (ha : 0 < a) (hK : 0 < K)
    (en : n = exp ((-2) * r / a) / (π * a ^ 3)) (eTrr : Trr = K * n * 4 * b / (a * r))
    (eTt : Tt = K * n * ((4 * b - 1) / (2 * a * r) - 4 * b / a ^ 2)) :
    deriv (fun r ↦ K * (exp ((-2) * r / a) / (π * a ^ 3)) * 4 * b / (a * r)) r + 2 * (Trr - Tt) / r = K * n / (a * r ^ 2) := by
  subst eTt eTrr en
  have hder : HasDerivAt (fun r ↦ K * (exp ((-2) * r / a) / (π * a ^ 3)) * 4 * b / (a * r)) _ r :=
    (((((((hasDerivAt_id' _).const_mul (-2)).div_const a).exp.div_const (π * a ^ 3)).const_mul K).mul_const 4).mul_const b).fun_div ((hasDerivAt_id' _).const_mul a) (by positivity)
  rw [hder.deriv]
  field_simp
  ring

/-- At r = 2a the radial stress is 2b·K·exp(−4)/(πa⁵). -/
theorem radial_stress_at_two_bohr_radii (b a K : ℝ) (ha : 0 < a) (hK : 0 < K) :
    K * (exp ((-2) * (2 * a) / a) / (π * a ^ 3)) * 4 * b / (a * (2 * a)) = 2 * b * K * exp (-4) / (π * a ^ 5) := by
  field_simp
  ring

/-- At r = 2a the tangential stress is −(1/4 + 3b)·K·exp(−4)/(πa⁵). -/
theorem tangential_stress_at_two_bohr_radii (b a K : ℝ) (ha : 0 < a) (hK : 0 < K) :
    K * (exp ((-2) * (2 * a) / a) / (π * a ^ 3)) * ((4 * b - 1) / (2 * a * (2 * a)) - 4 * b / a ^ 2) = (-(1 / 4 + 3 * b)) * K * exp (-4) / (π * a ^ 5) := by
  field_simp
  ring

end StressDensityOfTheHydrogenicS
